import Mathlib

/-!
# Log-normal rate constant from a Gaussian uncertain barrier

A rate constant is k = ν·exp(−βE), with β = 1/(k_B·T), fixed prefactor ν and temperature-independent barrier E = E_T − E_I. Over an ensemble of density functionals, the errors of the transition-state energy E_T and initial-state energy E_I are jointly Gaussian. Then E is Gaussian with mean E₀ and variance v, and k is log-normal with median k₀ = ν·exp(−βE₀) and mean ⟨k⟩ = ν·exp(−βE₀ + β²v/2).

In the variance identity, p and q are the standard deviations of E_T and E_I, and r is their correlation coefficient; the barrier error is (rp − q)·z₁ + p·√(1 − r²)·z₂ with independent standard normal z₁, z₂. In the density theorem, y = k/k₀, and sg = β√v is the standard deviation of ln k. In the activation-energy theorem, p = E₀, q = v and b = β.
-/

open Real

namespace LogNormalRateConstantFromA

/-- For positive standard deviations p, q and positive correlation r, the variances (rp − q)² and p²(1 − r²) of the two independent parts of the barrier error add up to p² + q² − 2rpq. -/
theorem barrier_variance_from_independent_components (p q r : ℝ) (hp : 0 < p) (hq : 0 < q) (hr : 0 < r) :
    (r * p - q) ^ 2 + p ^ 2 * (1 - r ^ 2) = p ^ 2 + q ^ 2 - 2 * r * p * q := by
  ring

/-- For positive y and sg, the logarithm of exp(−(ln y)²/(2·sg²))/y, the unnormalized density of the relative rate y = k/k₀, has the derivative −(1 + ln y/sg²)/y with respect to y. -/
theorem log_derivative_of_lognormal_rate_density (y sg : ℝ) (hy : 0 < y) (hsg : 0 < sg) :
    deriv (fun y ↦ log (exp ((-(log y) ^ 2) / (2 * sg ^ 2)) / y)) y = (-(1 + log y / sg ^ 2)) / y := by
  have hder : HasDerivAt (fun y ↦ log (exp ((-(log y) ^ 2) / (2 * sg ^ 2)) / y)) _ y :=
    (((((hasDerivAt_id' _).log (by positivity)).fun_pow 2).fun_neg.div_const (2 * sg ^ 2)).exp.fun_div (hasDerivAt_id' _) (by positivity)).log (by positivity)
  rw [hder.deriv]
  field_simp
  ring

/-- For positive E₀, v and β, minus the derivative of ln(⟨k⟩/ν) = ln exp(−βE₀ + β²v/2) with respect to β, which is the apparent activation energy of the mean rate, equals E₀ − βv. -/
theorem apparent_activation_energy_of_mean_rate (p q b : ℝ) (hp : 0 < p) (hq : 0 < q) (hb : 0 < b) :
    -deriv (fun b ↦ log (exp ((-b) * p + b ^ 2 * q / 2))) b = p - b * q := by
  have hder : HasDerivAt (fun b ↦ log (exp ((-b) * p + b ^ 2 * q / 2))) _ b :=
    (((hasDerivAt_id' _).fun_neg.mul_const p).fun_add ((((hasDerivAt_id' _).fun_pow 2).mul_const q).div_const 2)).exp.log (by positivity)
  rw [hder.deriv]
  field_simp
  ring

end LogNormalRateConstantFromA
